import Mathlib

/-!
# Wald's sequential test for closed contact holes: decision lines and mean sample size

Wald's sequential test inspects a lot's contact-hole images, each independently defective (showing a closed hole) with probability p: p₀ for good lots, p₁ > p₀ for bad. With a = ln(p₁/p₀) and b = ln((1−p₀)/(1−p₁)), the log-likelihood ratio after n images, d defective, is ad − b(n−d); Z is its final value. The test rejects at or above U = ln((1−β)/α) and accepts at or below −L = ln(β/(1−α)), with nominal risks α, β.

N2 is the mean number of images when a = b and U = L = 2a. When a = U = L = 2b, the undecided log-likelihood ratio, in units of b, follows the loop 0→−1→1→0; Den is the probability of not completing one loop, and w2, wm2, w3 are the probabilities of ending at levels 2, −2, 3. The formulas for these probabilities and N2 are premises.
-/

open Real

namespace WaldSSequentialTestForClosed

/-- On the rejection line d = bn/(a+b) + U/(a+b), the log-likelihood ratio ad − b(n−d) equals the upper threshold U. -/
theorem log_likelihood_ratio_on_rejection_line (a b U n : ℝ) (ha : 0 < a) (hb : 0 < b) (hU : 0 < U) (hn : 0 < n) :
    a * (b * n / (a + b) + U / (a + b)) - b * (n - (b * n / (a + b) + U / (a + b))) = U := by
  field_simp
  ring

/-- On the acceptance line d = bn/(a+b) − L/(a+b), the log-likelihood ratio ad − b(n−d) equals the lower threshold −L. -/
theorem log_likelihood_ratio_on_acceptance_line (a b L n : ℝ) (ha : 0 < a) (hb : 0 < b) (hL : 0 < L) (hn : 0 < n) :
    a * (b * n / (a + b) - L / (a + b)) - b * (n - (b * n / (a + b) - L / (a + b))) = -L := by
  field_simp
  ring

/-- When the defect probability equals the slope s = b/(a+b) of the decision lines, the step up by a and the step down by b balance on average: sa = (1−s)b. -/
theorem mean_step_vanishes_at_slope (a b : ℝ) (ha : 0 < a) (hb : 0 < b) :
    b / (a + b) * a = (1 - b / (a + b)) * b := by
  field_simp
  ring

/-- At the defect probability s = b/(a+b), the mean square step sa² + (1−s)b² of the log-likelihood ratio equals ab. -/
theorem mean_square_step_at_slope (a b : ℝ) (ha : 0 < a) (hb : 0 < b) :
    b / (a + b) * a ^ 2 + (1 - b / (a + b)) * b ^ 2 = a * b := by
  field_simp
  ring

/-- For a positive final value Z, the overshoot product (Z−U)(Z+L) expands to Z² + (L−U)Z − UL. -/
theorem overshoot_product_expansion (U L Z : ℝ) (hU : 0 < U) (hL : 0 < L) (hZ : 0 < Z) :
    (Z - U) * (Z + L) = Z ^ 2 + (L - U) * Z - U * L := by
  ring

/-- The expression (U+a)(L+b)/(ab), which serves as the upper bound on the mean sample at p = b/(a+b), equals the no-overshoot value UL/(ab) times (1 + a/U)(1 + b/L). -/
theorem mean_sample_bound_expression_factors (a b U L : ℝ) (ha : 0 < a) (hb : 0 < b) (hU : 0 < U) (hL : 0 < L) :
    (U + a) * (L + b) / (a * b) = U * L / (a * b) * (1 + a / U) * (1 + b / L) := by
  field_simp

/-- In the plan with a = b and U = L = 2a, the mean number of images 2/(p² + (1−p)²) can be written as 4/(1 + 4(p − 1/2)²). -/
theorem equal_step_mean_sample_completed_square (p N2 : ℝ) (hp : 0 < p) (hne : p ^ 2 + (1 - p) ^ 2 ≠ 0)
    (hne1 : 1 + 4 * (p - 1 / 2) ^ 2 ≠ 0) (eN2 : N2 = 2 / (p ^ 2 + (1 - p) ^ 2)) :
    N2 = 4 / (1 + 4 * (p - 1 / 2) ^ 2) := by
  subst eN2
  field_simp
  ring

/-- In the plan with a = U = L = 2b, the probabilities p/Den, (1−p)²/Den and p²(1−p)/Den of ending at levels 2, −2 and 3 add up to 1, where Den = 1 − p(1−p)². -/
theorem unequal_step_exit_probabilities_sum_to_one (p Den w2 w3 wm2 : ℝ) (hp : 0 < p) (hne : Den ≠ 0) (eDen : Den = 1 - p * (1 - p) ^ 2)
    (ew2 : w2 = p / Den) (ew3 : w3 = p ^ 2 * (1 - p) / Den) (ewm2 : wm2 = (1 - p) ^ 2 / Den) :
    w2 + wm2 + w3 = 1 := by
  subst ewm2 ew3 ew2 eDen
  field_simp
  ring

end WaldSSequentialTestForClosed
